import Mathlib

/-!
# Photocatalytic consumption of acetone on TiO₂ without adsorption equilibrium

Acetone from air adsorbs on an illuminated TiO₂ film with identical, non-interacting sites, each holding at most one molecule. At coverage θ, each site gains acetone at the rate sa·sc·(1 − θ), loses it by desorption at sd·θ, and consumes it irreversibly by photoreaction at sk·θ, which frees the site at once. Here sc is the acetone concentration in the gas at the surface, and sa, sd and sk are the rate constants of adsorption, desorption and photoreaction. Temperature, gas composition and light intensity are fixed.

The sum lamS = sa·sc + sd + sk is the relaxation rate, and thS = sa·sc/lamS is the steady coverage. thT is the coverage at time st, starting from s0. rS = sk·thS is the steady consumption rate per site, KS = sa/(sd + sk) the apparent adsorption constant, su = 1/sc the reciprocal concentration, and sn the number of sites per unit area.
-/

open Real

namespace PhotocatalyticConsumptionOfAcetoneOnTio

/-- The coverage that relaxes exponentially from s0 towards thS at the rate lamS satisfies the coverage balance: its time derivative is the adsorption rate minus the rates of desorption and photoreaction. -/
theorem relaxing_coverage_satisfies_balance (sa sd sk sc st s0 lamS thS thT : ℝ) (hsa : 0 < sa) (hsd : 0 < sd) (hsk : 0 < sk)
    (hsc : 0 < sc) (hst : 0 < st) (hs0 : 0 < s0) (elamS : lamS = sa * sc + sd + sk)
    (ethS : thS = sa * sc / lamS) (ethT : thT = thS + (s0 - thS) * exp ((-lamS) * st)) :
    deriv (fun st ↦ sa * sc / (sa * sc + sd + sk) + (s0 - sa * sc / (sa * sc + sd + sk)) * exp ((-(sa * sc + sd + sk)) * st)) st = sa * sc * (1 - thT) - sd * thT - sk * thT := by
  subst ethT ethS elamS
  have hder : HasDerivAt (fun st ↦ sa * sc / (sa * sc + sd + sk) + (s0 - sa * sc / (sa * sc + sd + sk)) * exp ((-(sa * sc + sd + sk)) * st)) _ st :=
    (((hasDerivAt_id' _).const_mul (-(sa * sc + sd + sk))).exp.const_mul (s0 - sa * sc / (sa * sc + sd + sk))).const_add (sa * sc / (sa * sc + sd + sk))
  rw [hder.deriv]
  field_simp
  ring

/-- The derivative of the steady coverage with respect to the acetone concentration is sa·(sd + sk)/lamS². -/
theorem steady_coverage_deriv_concentration (sa sd sk sc lamS : ℝ) (hsa : 0 < sa) (hsd : 0 < sd) (hsk : 0 < sk) (hsc : 0 < sc)
    (elamS : lamS = sa * sc + sd + sk) :
    deriv (fun sc ↦ sa * sc / (sa * sc + sd + sk)) sc = sa * (sd + sk) / lamS ^ 2 := by
  subst elamS
  have hder : HasDerivAt (fun sc ↦ sa * sc / (sa * sc + sd + sk)) _ sc :=
    ((hasDerivAt_id' _).const_mul sa).fun_div ((((hasDerivAt_id' _).const_mul sa).add_const sd).add_const sk) (by positivity)
  rw [hder.deriv]
  ring

/-- The steady consumption rate per site has the Langmuir form in the acetone concentration, with the apparent adsorption constant KS and the prefactor sk. -/
theorem steady_rate_has_langmuir_form (sa sd sk sc KS lamS thS rS : ℝ) (hsa : 0 < sa) (hsd : 0 < sd) (hsk : 0 < sk)
    (hsc : 0 < sc) (eKS : KS = sa / (sd + sk)) (elamS : lamS = sa * sc + sd + sk)
    (ethS : thS = sa * sc / lamS) (erS : rS = sk * thS) :
    rS = sk * KS * sc / (1 + KS * sc) := by
  subst erS ethS elamS eKS
  field_simp
  ring

/-- The derivative of the reciprocal steady rate per site with respect to the reciprocal concentration su is 1/(sk·KS). -/
theorem reciprocal_rate_slope (sa sd sk su KS : ℝ) (hsa : 0 < sa) (hsd : 0 < sd) (hsk : 0 < sk) (hsu : 0 < su)
    (eKS : KS = sa / (sd + sk)) :
    deriv (fun su ↦ 1 / (sk * (sa * (1 / su) / (sa * (1 / su) + sd + sk)))) su = 1 / (sk * KS) := by
  subst eKS
  have hder : HasDerivAt (fun su ↦ 1 / (sk * (sa * (1 / su) / (sa * (1 / su) + sd + sk)))) _ su :=
    (hasDerivAt_const _ 1).fun_div (((((hasDerivAt_const _ 1).fun_div (hasDerivAt_id' _) (by positivity)).const_mul sa).fun_div (((((hasDerivAt_const _ 1).fun_div (hasDerivAt_id' _) (by positivity)).const_mul sa).add_const sd).add_const sk) (by positivity)).const_mul sk) (by positivity)
  rw [hder.deriv]
  field_simp
  ring

/-- The steady consumption rate per unit area can be written with the site density sn appearing only in the products sn·sk, sn·sa and sn·sd. -/
theorem rate_per_area_in_scaled_constants (sa sd sk sc sn lamS thS rS : ℝ) (hsa : 0 < sa) (hsd : 0 < sd) (hsk : 0 < sk)
    (hsc : 0 < sc) (hsn : 0 < sn) (elamS : lamS = sa * sc + sd + sk)
    (ethS : thS = sa * sc / lamS) (erS : rS = sk * thS) :
    sn * rS = sn * sk * (sn * sa) * sc / (sn * sa * sc + sn * sd + sn * sk) := by
  subst erS ethS elamS
  field_simp

/-- The local order of the steady rate in acetone, the concentration times the derivative of the logarithm of the rate with respect to concentration, equals the steady fraction of empty sites, 1 − thS. -/
theorem local_order_in_acetone (sa sd sk sc lamS thS : ℝ) (hsa : 0 < sa) (hsd : 0 < sd) (hsk : 0 < sk) (hsc : 0 < sc)
    (elamS : lamS = sa * sc + sd + sk) (ethS : thS = sa * sc / lamS) :
    sc * deriv (fun sc ↦ log (sk * (sa * sc / (sa * sc + sd + sk)))) sc = 1 - thS := by
  subst ethS elamS
  have hder : HasDerivAt (fun sc ↦ log (sk * (sa * sc / (sa * sc + sd + sk)))) _ sc :=
    ((((hasDerivAt_id' _).const_mul sa).fun_div ((((hasDerivAt_id' _).const_mul sa).add_const sd).add_const sk) (by positivity)).const_mul sk).log (by positivity)
  rw [hder.deriv]
  field_simp

end PhotocatalyticConsumptionOfAcetoneOnTio
